import Mathlib

/-!
# Voltages of a DRAM Bitline Pair during Precharge

Two DRAM bitlines are joined by an equaliser of conductance g, and a precharge transistor of conductance p connects each of them to an ideal source at half the supply voltage. Each bitline is a single node with capacitance w to ground. The conductances and the capacitance are constant, wire resistance and capacitance between the bitlines are neglected, and no other current reaches the bitlines. The transistors turn on at time zero, and t is the time since then. The voltages of the first and second bitline at time t, measured from half the supply voltage, are x1 and x2. Their initial difference, first minus second, is b, and their initial mean is m0.
-/

open Real

namespace VoltagesOfADramBitlinePair

/-- The first bitline's voltage, with a mean part decaying at the rate p/w and a difference part decaying at the rate (2g + p)/w, satisfies that bitline's node equation. Its capacitance times the time derivative of its voltage equals minus the current leaving through the equaliser and its precharge transistor. -/
theorem first_bitline_voltage_satisfies_node_equation (g p w t b m0 x1 x2 : ℝ) (hg : 0 < g) (hp : 0 < p) (hw : 0 < w) (ht : 0 < t) (hb : 0 < b)
    (ex1 : x1 = m0 * exp ((-p) * t / w) + b / 2 * exp ((-(2 * g + p)) * t / w))
    (ex2 : x2 = m0 * exp ((-p) * t / w) - b / 2 * exp ((-(2 * g + p)) * t / w)) :
    w * deriv (fun t ↦ m0 * exp ((-p) * t / w) + b / 2 * exp ((-(2 * g + p)) * t / w)) t = (-g) * (x1 - x2) - p * x1 := by
  subst ex2 ex1
  have hder : HasDerivAt (fun t ↦ m0 * exp ((-p) * t / w) + b / 2 * exp ((-(2 * g + p)) * t / w)) _ t :=
    ((((hasDerivAt_id' _).const_mul (-p)).div_const w).exp.const_mul m0).fun_add ((((hasDerivAt_id' _).const_mul (-(2 * g + p))).div_const w).exp.const_mul (b / 2))
  rw [hder.deriv]
  field_simp
  ring

/-- The second bitline's voltage, with the same mean part and the opposite difference part, satisfies the node equation of the second bitline, in which x1 and x2 are exchanged. -/
theorem second_bitline_voltage_satisfies_node_equation (g p w t b m0 x1 x2 : ℝ) (hg : 0 < g) (hp : 0 < p) (hw : 0 < w) (ht : 0 < t) (hb : 0 < b)
    (ex1 : x1 = m0 * exp ((-p) * t / w) + b / 2 * exp ((-(2 * g + p)) * t / w))
    (ex2 : x2 = m0 * exp ((-p) * t / w) - b / 2 * exp ((-(2 * g + p)) * t / w)) :
    w * deriv (fun t ↦ m0 * exp ((-p) * t / w) - b / 2 * exp ((-(2 * g + p)) * t / w)) t = (-g) * (x2 - x1) - p * x2 := by
  subst ex2 ex1
  have hder : HasDerivAt (fun t ↦ m0 * exp ((-p) * t / w) - b / 2 * exp ((-(2 * g + p)) * t / w)) _ t :=
    ((((hasDerivAt_id' _).const_mul (-p)).div_const w).exp.const_mul m0).fun_sub ((((hasDerivAt_id' _).const_mul (-(2 * g + p))).div_const w).exp.const_mul (b / 2))
  rw [hder.deriv]
  field_simp
  ring

end VoltagesOfADramBitlinePair
